import Mathlib

/-!
# Vacancies and Stress in a Confined Metal Line under Electromigration

A metal line along x is held in place by its surroundings and carries a current. Its elastic response is linear, with effective modulus b. Stress is positive in tension. Empty and occupied sites have the same volume w. Vacancies are dilute and in local equilibrium with the stress.

A piece of line of volume V has a fixed number of atoms and n vacancies. Its stress is s1 − b·w·n/V, where s1 is the value at n = 0.

Along the line, the stress at position x and time tt is sg = p·x² + q·tt·x, with constants p and q. Xs is the vacancy site fraction, a its value at zero stress, and cs the number of vacancies per volume. d is the vacancy diffusivity, th Boltzmann's constant times temperature, and f the electron-wind force on an atom towards +x. Js is the vacancy flux, positive towards +x.
-/

open Real

namespace VacanciesAndStressInAConfined

/-- The derivative of the elastic energy of the piece with respect to its number of vacancies, at a fixed number of atoms, is minus the site volume times the stress. -/
theorem deriv_elastic_energy_wrt_vacancy_number (w b n V s1 : ℝ) (hw : 0 < w) (hb : 0 < b) (hn : 0 < n) (hV : 0 < V) (hs1 : 0 < s1) :
    deriv (fun n ↦ V * (s1 - b * w * n / V) ^ 2 / (2 * b)) n = (-w) * (s1 - b * w * n / V) := by
  have hder : HasDerivAt (fun n ↦ V * (s1 - b * w * n / V) ^ 2 / (2 * b)) _ n :=
    ((((((hasDerivAt_id' _).const_mul (b * w)).div_const V).const_sub s1).fun_pow 2).const_mul V).div_const (2 * b)
  rw [hder.deriv]
  grind

/-- For the stress profile p·x² + q·tt·x, the vacancy flux from diffusion and electron wind equals −d·cs·w/th times the sum of the stress gradient and the wind force per site volume. -/
theorem vacancy_flux_eq_stress_gradient_plus_wind (x tt p q w d a th f sg Xs cs Js : ℝ) (hx : 0 < x) (htt : 0 < tt) (hp : 0 < p)
    (hq : 0 < q) (hw : 0 < w) (hd : 0 < d) (ha : 0 < a) (hth : 0 < th) (hf : 0 < f)
    (esg : sg = p * x ^ 2 + q * tt * x) (eXs : Xs = a * exp (w * sg / th))
    (ecs : cs = Xs / w)
    (eJs : Js = (-d) * deriv (fun x ↦ a * exp (w * (p * x ^ 2 + q * tt * x) / th) / w) x - d * cs * f / th) :
    Js = (-(d * cs * w / th)) * (deriv (fun x ↦ p * x ^ 2 + q * tt * x) x + f / w) := by
  subst eJs ecs eXs esg
  have hder1 : HasDerivAt (fun x ↦ a * exp (w * (p * x ^ 2 + q * tt * x) / th) / w) _ x :=
    (((((((hasDerivAt_id' _).fun_pow 2).const_mul p).fun_add ((hasDerivAt_id' _).const_mul (q * tt))).const_mul w).div_const th).exp.const_mul a).div_const w
  have hder2 : HasDerivAt (fun x ↦ p * x ^ 2 + q * tt * x) _ x :=
    (((hasDerivAt_id' _).fun_pow 2).const_mul p).fun_add ((hasDerivAt_id' _).const_mul (q * tt))
  rw [hder1.deriv, hder2.deriv]
  field_simp
  ring

end VacanciesAndStressInAConfined
